import Mathlib

/-!
# A variational bound on the static density response, with the dipole mode of hydrogen

In atomic units, electrons with Hamiltonian H₀ have a real non-degenerate ground state Ψ₀, energy E₀ and density n₀. A perturbation λW, W = Σᵢw(rᵢ), changes the density by λχw to first order. By Rayleigh–Ritz, ∫w χw d³r ≤ 2J, where J = ⟨Φ|H₀−E₀|Φ⟩ + 2⟨Φ|W|Ψ₀⟩ and Φ is real and orthogonal to Ψ₀.

Take Φ = tGΨ₀, with real amplitude t, a real function g and G = Σᵢg(rᵢ) − ∫g n₀ d³r. Then 2J = t²·Kk + 4t·Cc, where Kk = ∫n₀|∇g|² d³r and Cc is the ground-state covariance ⟨GW⟩. Hence −∫w χw d³r ≥ 4Cc²/Kk.

For hydrogen with w = z, this bounds the polarizability from below. With g = z(1 + br), b a real parameter, Cb and Kb are the values of Cc and Kk; their expressions in b are taken as hypotheses.
-/

open Real

namespace AVariationalBoundOnTheStatic

/-- For positive Kk and Cc, the derivative of 2J = t²·Kk + 4t·Cc with respect to the trial amplitude t vanishes at t = −2Cc/Kk. -/
theorem trial_functional_stationary_amplitude (Kk Cc : ℝ) (hKk : 0 < Kk) (hCc : 0 < Cc) :
    deriv (fun t ↦ t ^ 2 * Kk + 4 * t * Cc) ((-2) * Cc / Kk) = 0 := by
  have hder : HasDerivAt (fun t ↦ t ^ 2 * Kk + 4 * t * Cc) _ ((-2) * Cc / Kk) :=
    (((hasDerivAt_id' _).fun_pow 2).mul_const Kk).fun_add (((hasDerivAt_id' _).const_mul 4).mul_const Cc)
  rw [hder.deriv]
  grind

/-- For positive Kk and Cc, the value of 2J = t²·Kk + 4t·Cc at the amplitude t = −2Cc/Kk is −4Cc²/Kk. -/
theorem trial_functional_value_at_stationary_amplitude (Kk Cc : ℝ) (hKk : 0 < Kk) (hCc : 0 < Cc) :
    ((-2) * Cc / Kk) ^ 2 * Kk + 4 * ((-2) * Cc / Kk) * Cc = (-4) * Cc ^ 2 / Kk := by
  field_simp
  ring

/-- With Cb = 1 + 5b/2 and nonzero Kb = 1 + 4b + 6b², the expression 4Cb²/Kb for the lower bound on the polarizability of hydrogen equals 9/2 − (1 − 2b)²/(2Kb). -/
theorem hydrogen_polarizability_bound_closed_form (b Cb Kb : ℝ) (hne : Kb ≠ 0) (hne1 : 2 * Kb ≠ 0) (eCb : Cb = 1 + 5 * b / 2)
    (eKb : Kb = 1 + 4 * b + 6 * b ^ 2) :
    4 * Cb ^ 2 / Kb = 9 / 2 - (1 - 2 * b) ^ 2 / (2 * Kb) := by
  subst eKb eCb
  grind

end AVariationalBoundOnTheStatic
